import Mathlib

/-!
# The triangular Ising model on its disorder variety: algebraic identities

Ising spins ±1 on a triangular lattice in zero field have couplings K₁, K₂>0 and K₃ (in units of k_BT) along three axes. Write x=tanh K₁, y=tanh K₂, t=tanh K₃, us=xy and cs=(1−x²)(1−y²). The disorder variety is t=−us.

The Houtappel–Wannier free energy integrates ln D over two angles; D has constant term (1+x²)(1+y²)(1+t²)+8xyt. The parameters α, β of Stephenson's Toeplitz formula for axis-3 correlations satisfy α+β=aa/cs and αβ=t², where aa=2t(1+x²)(1+y²)+4xy(1+t²).

With rows along axis 3, a spin s has two parents in the preceding row, s1 along axis 1 and s2 along axis 2. On the variety, its transition probability is (1+x·s·s1)(1+y·s·s2)/(2(1+us·s1·s2)), with mean ps·s1+qs·s2, where ps=x(1−y²)/(1−us²) and qs=y(1−x²)/(1−us²).

For the special couplings K₁=K₂=K and K₃=−K/2, ww=e^K, and the disorder condition reads cosh 2K=e^K.
-/

open Real

namespace TheTriangularIsingModelOnIts

/-- The parent weights ps and qs satisfy 1 − ps − qs = (1 − x)(1 − y)/(1 + us). -/
theorem one_sub_parent_weights_factorization (x y us ps qs : ℝ) (hx : 0 < x) (hy : 0 < y) (hne : 1 - us ^ 2 ≠ 0) (eus : us = x * y)
    (eps : ps = x * (1 - y ^ 2) / (1 - us ^ 2)) (eqs : qs = y * (1 - x ^ 2) / (1 - us ^ 2)) :
    1 - ps - qs = (1 - x) * (1 - y) / (1 + us) := by
  subst eqs eps eus
  grind

/-- Written in terms of ww = e^K, the difference cosh 2K − e^K equals (ww − 1)(ww³ − ww² − ww − 1)/(2ww²). -/
theorem disorder_condition_factorization (ww : ℝ) (hww : 0 < ww) :
    (ww ^ 2 + 1 / ww ^ 2) / 2 - ww = (ww - 1) * (ww ^ 3 - ww ^ 2 - ww - 1) / (2 * ww ^ 2) := by
  field_simp
  ring

/-- On the disorder variety, the constant term of D equals 1 − 6us² + us⁴ + (x² + y²)(1 + us²). -/
theorem free_energy_constant_term_on_variety (x y us : ℝ) (hx : 0 < x) (hy : 0 < y) (eus : us = x * y) :
    (1 + x ^ 2) * (1 + y ^ 2) * (1 + us ^ 2) - 8 * us ^ 2 = 1 - 6 * us ^ 2 + us ^ 4 + (x ^ 2 + y ^ 2) * (1 + us ^ 2) := by
  subst eus
  ring

/-- The expanded constant term of D on the disorder variety equals (1 − us²)²(1 + ps² + qs²). -/
theorem free_energy_constant_term_in_parent_weights (x y us ps qs : ℝ) (hx : 0 < x) (hy : 0 < y) (hne : 1 - us ^ 2 ≠ 0) (eus : us = x * y)
    (eps : ps = x * (1 - y ^ 2) / (1 - us ^ 2)) (eqs : qs = y * (1 - x ^ 2) / (1 - us ^ 2)) :
    1 - 6 * us ^ 2 + us ^ 4 + (x ^ 2 + y ^ 2) * (1 + us ^ 2) = (1 - us ^ 2) ^ 2 * (1 + ps ^ 2 + qs ^ 2) := by
  subst eqs eps eus
  grind

/-- The combination aa − 2t·cs of the coefficients in the Toeplitz formula factorises as 4(x + ty)(y + tx). -/
theorem toeplitz_coefficient_difference_factorization (x y t aa cs : ℝ) (hx : 0 < x) (hy : 0 < y)
    (eaa : aa = 2 * t * (1 + x ^ 2) * (1 + y ^ 2) + 4 * x * y * (1 + t ^ 2))
    (ecs : cs = (1 - x ^ 2) * (1 - y ^ 2)) :
    aa - 2 * t * cs = 4 * (x + t * y) * (y + t * x) := by
  subst ecs eaa
  ring

/-- The combination aa + 2t·cs of the coefficients in the Toeplitz formula factorises as 4(t + xy)(1 + xyt). -/
theorem toeplitz_coefficient_sum_factorization (x y t aa cs : ℝ) (hx : 0 < x) (hy : 0 < y)
    (eaa : aa = 2 * t * (1 + x ^ 2) * (1 + y ^ 2) + 4 * x * y * (1 + t ^ 2))
    (ecs : cs = (1 - x ^ 2) * (1 - y ^ 2)) :
    aa + 2 * t * cs = 4 * (t + x * y) * (1 + x * y * t) := by
  subst ecs eaa
  ring

/-- Summing the weight (1 + x·s·s1)(1 + y·s·s2) of the bonds from a spin to its two parents over s = ±1 gives 2(1 + us·s1·s2). -/
theorem spin_sum_of_parent_bond_weights (x y s1 s2 us : ℝ) (hx : 0 < x) (hy : 0 < y) (eus : us = x * y) :
    (1 + x * s1) * (1 + y * s2) + (1 - x * s1) * (1 - y * s2) = 2 * (1 + us * s1 * s2) := by
  subst eus
  ring

/-- On the disorder variety, the transition probability for a spin to agree with two aligned parents equals (1 + ps + qs)/2. -/
theorem transition_probability_aligned_parents (x y us ps qs : ℝ) (hx : 0 < x) (hy : 0 < y) (hne : 1 - us ^ 2 ≠ 0) (eus : us = x * y)
    (eps : ps = x * (1 - y ^ 2) / (1 - us ^ 2)) (eqs : qs = y * (1 - x ^ 2) / (1 - us ^ 2)) :
    (1 + x) * (1 + y) / (2 * (1 + us)) = (1 + ps + qs) / 2 := by
  subst eqs eps eus
  grind

/-- On the disorder variety, when the two parents are opposite, the transition probability for a spin to agree with its axis-1 parent equals (1 + ps − qs)/2. -/
theorem transition_probability_opposite_parents (x y us ps qs : ℝ) (hx : 0 < x) (hy : 0 < y) (hne : 1 - us ^ 2 ≠ 0)
    (hne1 : 2 * (1 - us) ≠ 0) (eus : us = x * y) (eps : ps = x * (1 - y ^ 2) / (1 - us ^ 2))
    (eqs : qs = y * (1 - x ^ 2) / (1 - us ^ 2)) :
    (1 + x) * (1 - y) / (2 * (1 - us)) = (1 + ps - qs) / 2 := by
  subst eqs eps eus
  grind

/-- The expression ps·y + qs·x, which on the disorder variety is the correlation of spins one step apart along each of axes 1 and 2, equals us + us·cs/(1 − us²). -/
theorem diagonal_correlation_expression (x y cs us ps qs : ℝ) (hx : 0 < x) (hy : 0 < y) (hne : 1 - us ^ 2 ≠ 0)
    (ecs : cs = (1 - x ^ 2) * (1 - y ^ 2)) (eus : us = x * y)
    (eps : ps = x * (1 - y ^ 2) / (1 - us ^ 2)) (eqs : qs = y * (1 - x ^ 2) / (1 - us ^ 2)) :
    ps * y + qs * x = us + us * cs / (1 - us ^ 2) := by
  subst eqs eps eus ecs
  grind

/-- The parent weights satisfy 1 − ps² − qs² = ps·qs·(us + 1/us). -/
theorem one_sub_squared_parent_weights (x y us ps qs : ℝ) (hx : 0 < x) (hy : 0 < y) (hne : 1 - us ^ 2 ≠ 0) (eus : us = x * y)
    (eps : ps = x * (1 - y ^ 2) / (1 - us ^ 2)) (eqs : qs = y * (1 - x ^ 2) / (1 - us ^ 2)) :
    1 - ps ^ 2 - qs ^ 2 = ps * qs * (us + 1 / us) := by
  subst eqs eps eus
  grind

/-- The coefficients g₁ = us/(ps·qs) and g₂ = us²/(ps·qs) satisfy (1 − ps² − qs²)g₁ − ps·qs·g₂ = 1. This is the distance-one equation, with g₀ = 0, of the recurrence for the conditional mean of the axis-3 bond products summed over the present and all later rows. -/
theorem geometric_coefficients_satisfy_first_recurrence_equation (x y us ps qs : ℝ) (hx : 0 < x) (hy : 0 < y) (hne : 1 - us ^ 2 ≠ 0) (hne1 : ps * qs ≠ 0)
    (eus : us = x * y) (eps : ps = x * (1 - y ^ 2) / (1 - us ^ 2))
    (eqs : qs = y * (1 - x ^ 2) / (1 - us ^ 2)) :
    ((1 - ps ^ 2 - qs ^ 2) * us - ps * qs * us ^ 2) / (ps * qs) = 1 := by
  subst eqs eps eus
  grind

end TheTriangularIsingModelOnIts
